import Mathlib

/-!
# Recovering spin blocks of the two-particle cumulant from the spin-free cumulant

Consider electrons in a singlet, or in the equally weighted ensemble of one spin multiplet, with the same orthonormal spatial orbitals p, r, q, s for both spins α, β. The two-particle cumulant λ is the two-particle density minus the antisymmetrized product of one-particle densities. Its spin structure is taken as a premise (creator indices first):

λ(pσ, rτ; qσ′, sτ′) = Aone·δ(σ,σ′)·δ(τ,τ′) − Atwo·δ(σ,τ′)·δ(τ,σ′).

Here Aone is the opposite-spin element λ(pα, rβ; qα, sβ), and Atwo is λ(pα, rβ; sα, qβ), the same element with q and s interchanged. Both are taken as real. The same-spin element λ(pα, rα; qα, sα) is then Aone − Atwo. Summing over spins with σ′ = σ and τ′ = τ gives the spin-free cumulants Λ(pr;qs) = 4·Aone − 2·Atwo and Λ(pr;sq) = 4·Atwo − 2·Aone. The theorems verify the algebra that inverts these two relations.
-/

open Real

namespace RecoveringSpinBlocksOfTheTwo

/-- With Λ(pr;qs) = 4·Aone − 2·Atwo and Λ(pr;sq) = 4·Atwo − 2·Aone, the combination (2Λ(pr;qs) + Λ(pr;sq))/6 equals the opposite-spin cumulant element Aone. -/
theorem opposite_spin_cumulant_from_spin_free (Aone Atwo : ℝ) :
    (2 * (4 * Aone - 2 * Atwo) + (4 * Atwo - 2 * Aone)) / 6 = Aone := by
  ring

/-- With the same expressions for the spin-free cumulants, the combination (Λ(pr;qs) − Λ(pr;sq))/6 equals the same-spin cumulant element Aone − Atwo. -/
theorem same_spin_cumulant_from_spin_free (Aone Atwo : ℝ) :
    (4 * Aone - 2 * Atwo - (4 * Atwo - 2 * Aone)) / 6 = Aone - Atwo := by
  ring

end RecoveringSpinBlocksOfTheTwo
